import Mathlib

/-!
# Stepwise charging of a capacitor: heat and the number of steps

A constant capacitance C is charged from zero to voltage V in total time T by connecting it in turn to ideal voltage sources, each through its own switch. Every step lasts m time constants and is treated as fully settled. All switches share the same product g of gate energy and on-resistance.

For three steps, v1, v2, v3 are the successive rises of the capacitor voltage, so the sources are at v1, v1 + v2 and v1 + v2 + v3. The heat is the source work minus the stored energy.

For N steps of equal height and duration, heat plus gate energy is E(N) = CV²/(2N) + bN², with b = mgC/T. The symbol s = (V²T/(4mg))^(1/3) is the optimum step number when N is treated as real. Thus CV²/2 = 2bs³ and E(N) = 2bs³/N + bN².
-/

open Real

namespace StepwiseChargingOfACapacitorHeat

/-- For three settled steps, the work of the sources minus the final stored energy, both divided by C, equals half the sum of the squared voltage rises. -/
theorem three_step_source_work_minus_stored_energy (v1 v2 v3 : ℝ) (hv1 : 0 < v1) (hv2 : 0 < v2) (hv3 : 0 < v3) :
    v1 * v1 + v2 * (v1 + v2) + v3 * (v1 + v2 + v3) - (v1 + v2 + v3) ^ 2 / 2 = (v1 ^ 2 + v2 ^ 2 + v3 ^ 2) / 2 := by
  ring

/-- For positive s, b and N, going from N to N + 1 equal steps changes the sum of heat and gate energy by E(N + 1) − E(N) = 2b/(N(N + 1)) · [N(N + 1/2)(N + 1) − s³]. -/
theorem energy_change_from_one_more_step (s b N : ℝ) (hs : 0 < s) (hb : 0 < b) (hN : 0 < N) :
    2 * b * s ^ 3 / (N + 1) + b * (N + 1) ^ 2 - 2 * b * s ^ 3 / N - b * N ^ 2 = 2 * b / (N * (N + 1)) * (N * (N + 1 / 2) * (N + 1) - s ^ 3) := by
  field_simp
  ring

end StepwiseChargingOfACapacitorHeat
